import Mathlib

/-!
# Emission rates and steady-state pair generation of a single interface trap

A trap at level E in a semiconductor's band gap is empty or holds one electron (degeneracy factor one). The bands obey Boltzmann statistics, with intrinsic level E_i and intrinsic density ns. With Fermi level E_F and thermal energy kT, put u = (E − E_i)/kT and w = (E_F − E_i)/kT. In equilibrium the occupancy is f₀ = 1/(1 + exp(u − w)), and the electron and hole densities are n₀ = ns·exp(w) and p₀ = ns·exp(−w). Detailed balance equates emission and capture for each band. In the two detailed-balance theorems, a and b are the electron and hole capture coefficients.

In a depletion region there are no carriers to capture, and the emission rates keep their equilibrium values. In the steady-state theorem, a and b instead denote the electron and hole emission rates, and the steady occupancy is f = b/(a + b).
-/

open Real

namespace EmissionRatesAndSteadyStatePair

/-- The electron emission rate given by detailed balance, a·n₀·(1 − f₀)/f₀ with a the electron capture coefficient, equals a·ns·exp(u), which does not contain the Fermi level. -/
theorem electron_emission_rate_from_detailed_balance (u w a ns : ℝ) (ha : 0 < a) (hns : 0 < ns) :
    a * ns * exp w * (1 - 1 / (1 + exp (u - w))) * (1 + exp (u - w)) = a * ns * exp u := by
  simp only [Real.exp_add, Real.exp_sub, Real.exp_neg]
  field_simp
  ring

/-- The hole emission rate given by detailed balance, b·p₀·f₀/(1 − f₀) with b the hole capture coefficient, equals b·ns·exp(−u), which does not contain the Fermi level. -/
theorem hole_emission_rate_from_detailed_balance (u w b ns : ℝ) (hb : 0 < b) (hns : 0 < ns) (hne : 1 - 1 / (1 + exp (u - w)) ≠ 0) :
    b * ns * exp (-w) * (1 / (1 + exp (u - w))) / (1 - 1 / (1 + exp (u - w))) = b * ns * exp (-u) := by
  simp only [Real.exp_add, Real.exp_sub, Real.exp_neg]
  field_simp
  ring

/-- For positive electron and hole emission rates a and b and the occupancy f = b/(a + b), the mean number of holes emitted per unit time, b·(1 − f), equals a·b/(a + b). -/
theorem steady_state_mean_hole_emission_rate (a b : ℝ) (ha : 0 < a) (hb : 0 < b) :
    b * (1 - b / (a + b)) = a * b / (a + b) := by
  field_simp
  ring

end EmissionRatesAndSteadyStatePair
